import Mathlib

/-!
# Three-body terms from Landau-level mixing: particle-hole splitting on a six-orbital ring and the Dirac mixing coefficient

Landau-level mixing produces a three-body interaction within one level, which can break particle-hole symmetry. The first two theorems treat an example: six orbitals on a ring, with real occupations y1,…,y6 summing to 3 (half filling). ringV is the three-body energy with coefficient 1 for each consecutive triple. Replacing every occupation y by 1−y gives its conjugate ringC; replacing it by y−1/2 gives ringS. The one-contraction term ringU2 sums the pair products within every triple. The fully contracted term is U₀=6.

The third theorem concerns level n=x+1 of a Dirac band with energies Eₘ=sgn(m)√(2|m|)ħΩ. The three-body energy of three distant electrons is proportional to χ=Σ|⟨m|ηₓ|n⟩|²/(Eₘ−Eₙ), summed over m≠n, where ηₓ is a component of the cyclotron coordinate. That theorem's left side is taken as given: it is χ in units of ℓ²/ħΩ, with ℓ the magnetic length.
-/

open Real

namespace ThreeBodyTermsFromLandauLevel

/-- On the half-filled six-orbital ring, the three-body energy minus its particle-hole conjugate equals twice the three-body energy, minus the one-contraction term, plus half the fully contracted term U₀ = 6. -/
theorem ring_splitting_in_terms_of_contractions (y1 y2 y3 y4 y5 y6 ringC ringU2 ringV : ℝ) (ey6 : y6 = 3 - y1 - y2 - y3 - y4 - y5)
    (eringC : ringC = (1 - y1) * (1 - y2) * (1 - y3) + (1 - y2) * (1 - y3) * (1 - y4) + (1 - y3) * (1 - y4) * (1 - y5) + (1 - y4) * (1 - y5) * (1 - y6) + (1 - y5) * (1 - y6) * (1 - y1) + (1 - y6) * (1 - y1) * (1 - y2))
    (eringU2 : ringU2 = 2 * (y1 * y2 + y2 * y3 + y3 * y4 + y4 * y5 + y5 * y6 + y6 * y1) + y1 * y3 + y2 * y4 + y3 * y5 + y4 * y6 + y5 * y1 + y6 * y2)
    (eringV : ringV = y1 * y2 * y3 + y2 * y3 * y4 + y3 * y4 * y5 + y4 * y5 * y6 + y5 * y6 * y1 + y6 * y1 * y2) :
    ringV - ringC = 2 * ringV - ringU2 + 6 / 2 := by
  subst eringV eringU2 eringC ey6
  ring

/-- On the half-filled six-orbital ring, the three-body energy minus its particle-hole conjugate equals twice the same sum over consecutive triples evaluated in the centred occupations y − 1/2. -/
theorem ring_splitting_eq_twice_centered_cubic_term (y1 y2 y3 y4 y5 y6 ringC ringS ringV : ℝ) (ey6 : y6 = 3 - y1 - y2 - y3 - y4 - y5)
    (eringC : ringC = (1 - y1) * (1 - y2) * (1 - y3) + (1 - y2) * (1 - y3) * (1 - y4) + (1 - y3) * (1 - y4) * (1 - y5) + (1 - y4) * (1 - y5) * (1 - y6) + (1 - y5) * (1 - y6) * (1 - y1) + (1 - y6) * (1 - y1) * (1 - y2))
    (eringS : ringS = (y1 - 1 / 2) * (y2 - 1 / 2) * (y3 - 1 / 2) + (y2 - 1 / 2) * (y3 - 1 / 2) * (y4 - 1 / 2) + (y3 - 1 / 2) * (y4 - 1 / 2) * (y5 - 1 / 2) + (y4 - 1 / 2) * (y5 - 1 / 2) * (y6 - 1 / 2) + (y5 - 1 / 2) * (y6 - 1 / 2) * (y1 - 1 / 2) + (y6 - 1 / 2) * (y1 - 1 / 2) * (y2 - 1 / 2))
    (eringV : ringV = y1 * y2 * y3 + y2 * y3 * y4 + y3 * y4 * y5 + y4 * y5 * y6 + y5 * y6 * y1 + y6 * y1 * y2) :
    ringV - ringC = 2 * ringS := by
  subst eringV eringS eringC ey6
  ring

/-- For n = x + 1 > 1, with α = √(n+1), β = √n and γ = √(n−1), the expression [(α+β)³ − (α−β)³ − (β+γ)³ − (β−γ)³]/(8√2) for the Dirac coefficient χ, in units of ℓ²/ħΩ, equals 3√n/(2√2). -/
theorem dirac_mixing_coefficient_closed_form (x : ℝ) (hx : 0 < x) :
    ((√(x + 2) + √(x + 1)) ^ 3 - (√(x + 2) - √(x + 1)) ^ 3 - (√(x + 1) + √x) ^ 3 - (√(x + 1) - √x) ^ 3) / (8 * √2) = 3 * √(x + 1) / (2 * √2) := by
  grind

end ThreeBodyTermsFromLandauLevel
